import Mathlib

/-!
# Flow disturbances at a slightly wrinkled premixed flame

A thin premixed flame with a small wrinkle of wavenumber k lies near y = 0, in the frame of the flat flame. Unburned gas (y < 0) flows in the +y direction at the burning speed u0, burned gas (y > 0) at s·u0. Here s is the unburned density divided by the burned density, and rho is the unburned density. Both gases are inviscid with constant density, and disturbances are kept to first order. The coordinate x runs along the flat front, and t is time.

Disturbances grow as exp(w·t). The coefficients of the velocity disturbance along y are am in the unburned gas, and bm (potential part) and fm (vortical part, carried with the flow) in the burned gas. In vortical_amplitude_from_front_velocity, w is instead the growth rate divided by k·u0.
-/

open Real

namespace FlowDisturbancesAtASlightlyWrinkled

/-- The velocity disturbance written for the unburned gas, with its formula continued to y > 0, has zero divergence. -/
theorem unburned_velocity_divergence_free (w x y t k am : ℝ) (hw : 0 < w) (hx : 0 < x) (hy : 0 < y) (ht : 0 < t) (hk : 0 < k)
    (ham : 0 < am) :
    deriv (fun x ↦ (-am) * exp (w * t + k * y) * sin (k * x)) x = -deriv (fun y ↦ am * exp (w * t + k * y) * cos (k * x)) y := by
  have hder1 : HasDerivAt (fun x ↦ (-am) * exp (w * t + k * y) * sin (k * x)) _ x :=
    ((hasDerivAt_id' _).const_mul k).sin.const_mul ((-am) * exp (w * t + k * y))
  have hder2 : HasDerivAt (fun y ↦ am * exp (w * t + k * y) * cos (k * x)) _ y :=
    ((((hasDerivAt_id' _).const_mul k).const_add (w * t)).exp.const_mul am).mul_const (cos (k * x))
  rw [hder1.deriv, hder2.deriv]
  ring

/-- The velocity and pressure disturbances written for the unburned gas, with their formulas continued to y > 0, satisfy the linearized momentum equation along x. -/
theorem unburned_momentum_along_front (w x y t k u0 am rho : ℝ) (hw : 0 < w) (hx : 0 < x) (hy : 0 < y) (ht : 0 < t)
    (hk : 0 < k) (hu0 : 0 < u0) (ham : 0 < am) (hrho : 0 < rho) :
    rho * (deriv (fun t ↦ (-am) * exp (w * t + k * y) * sin (k * x)) t + u0 * deriv (fun y ↦ (-am) * exp (w * t + k * y) * sin (k * x)) y) = -deriv (fun x ↦ (-rho) * (w / k + u0) * am * exp (w * t + k * y) * cos (k * x)) x := by
  have hder1 : HasDerivAt (fun t ↦ (-am) * exp (w * t + k * y) * sin (k * x)) _ t :=
    ((((hasDerivAt_id' _).const_mul w).add_const (k * y)).exp.const_mul (-am)).mul_const (sin (k * x))
  have hder2 : HasDerivAt (fun y ↦ (-am) * exp (w * t + k * y) * sin (k * x)) _ y :=
    ((((hasDerivAt_id' _).const_mul k).const_add (w * t)).exp.const_mul (-am)).mul_const (sin (k * x))
  have hder3 : HasDerivAt (fun x ↦ (-rho) * (w / k + u0) * am * exp (w * t + k * y) * cos (k * x)) _ x :=
    ((hasDerivAt_id' _).const_mul k).cos.const_mul ((-rho) * (w / k + u0) * am * exp (w * t + k * y))
  rw [hder1.deriv, hder2.deriv, hder3.deriv]
  field_simp
  ring

/-- The velocity and pressure disturbances written for the unburned gas, with their formulas continued to y > 0, satisfy the linearized momentum equation along y. -/
theorem unburned_momentum_along_flow (w x y t k u0 am rho : ℝ) (hw : 0 < w) (hx : 0 < x) (hy : 0 < y) (ht : 0 < t)
    (hk : 0 < k) (hu0 : 0 < u0) (ham : 0 < am) (hrho : 0 < rho) :
    rho * (deriv (fun t ↦ am * exp (w * t + k * y) * cos (k * x)) t + u0 * deriv (fun y ↦ am * exp (w * t + k * y) * cos (k * x)) y) = -deriv (fun y ↦ (-rho) * (w / k + u0) * am * exp (w * t + k * y) * cos (k * x)) y := by
  have hder1 : HasDerivAt (fun t ↦ am * exp (w * t + k * y) * cos (k * x)) _ t :=
    ((((hasDerivAt_id' _).const_mul w).add_const (k * y)).exp.const_mul am).mul_const (cos (k * x))
  have hder2 : HasDerivAt (fun y ↦ am * exp (w * t + k * y) * cos (k * x)) _ y :=
    ((((hasDerivAt_id' _).const_mul k).const_add (w * t)).exp.const_mul am).mul_const (cos (k * x))
  have hder3 : HasDerivAt (fun y ↦ (-rho) * (w / k + u0) * am * exp (w * t + k * y) * cos (k * x)) _ y :=
    ((((hasDerivAt_id' _).const_mul k).const_add (w * t)).exp.const_mul ((-rho) * (w / k + u0) * am)).mul_const (cos (k * x))
  rw [hder1.deriv, hder2.deriv, hder3.deriv]
  field_simp

/-- The velocity disturbance in the burned gas, made of a potential part and a vortical part, has zero divergence. -/
theorem burned_velocity_divergence_free (s w x y t k u0 bm fm : ℝ) (hs : 0 < s) (hw : 0 < w) (hx : 0 < x) (hy : 0 < y)
    (ht : 0 < t) (hk : 0 < k) (hu0 : 0 < u0) (hbm : 0 < bm) (hfm : 0 < fm) :
    deriv (fun x ↦ (bm * exp (w * t - k * y) + w * fm / (k * s * u0) * exp (w * (t - y / (s * u0)))) * sin (k * x)) x = -deriv (fun y ↦ (bm * exp (w * t - k * y) + fm * exp (w * (t - y / (s * u0)))) * cos (k * x)) y := by
  have hder1 : HasDerivAt (fun x ↦ (bm * exp (w * t - k * y) + w * fm / (k * s * u0) * exp (w * (t - y / (s * u0)))) * sin (k * x)) _ x :=
    ((hasDerivAt_id' _).const_mul k).sin.const_mul (bm * exp (w * t - k * y) + w * fm / (k * s * u0) * exp (w * (t - y / (s * u0))))
  have hder2 : HasDerivAt (fun y ↦ (bm * exp (w * t - k * y) + fm * exp (w * (t - y / (s * u0)))) * cos (k * x)) _ y :=
    (((((hasDerivAt_id' _).const_mul k).const_sub (w * t)).exp.const_mul bm).fun_add (((((hasDerivAt_id' _).div_const (s * u0)).const_sub t).const_mul w).exp.const_mul fm)).mul_const (cos (k * x))
  rw [hder1.deriv, hder2.deriv]
  field_simp
  ring

/-- Subtracting the potential amplitude s·w·(w + 1)/(s − w) from the front velocity w gives the vortical amplitude −(s + 1)·w²/(s − w). All three are in units of k·u0 times the wrinkle amplitude. -/
theorem vortical_amplitude_from_front_velocity (s w : ℝ) (hs : 0 < s) (hw : 0 < w) (hne : s - w ≠ 0) :
    w - s * w * (w + 1) / (s - w) = (-(s + 1)) * w ^ 2 / (s - w) := by
  field_simp
  ring

/-- The characteristic polynomial Λ² + 2sΛ/(s + 1) − s(s − 1)/(s + 1) of the scaled growth rate Λ takes the value s(s + 1) at Λ = s. -/
theorem characteristic_polynomial_at_density_ratio (s : ℝ) (hs : 0 < s) :
    s ^ 2 + 2 * s * s / (s + 1) - s * (s - 1) / (s + 1) = s * (s + 1) := by
  field_simp
  ring

end FlowDisturbancesAtASlightlyWrinkled
